import Mathlib

/-!
# Steady roughness spectrum of a surface under random cluster impacts

Identical clusters strike a surface vertically at random places. Each impact removes a volume VS with a Gaussian profile of width aS and shifts material downhill, with first moment mS per unit slope. The slope is averaged over the same Gaussian. Nothing moves between impacts, and the surface statistics are unchanged by right-angle rotations.

Sinit is the height spectrum (mean squared Fourier amplitude per area) at wavenumber q, s2 is the mean square of the averaged slope, and Gs stands for exp(−q²·aS²), the squared Fourier transform of the Gaussian. The theorems are algebraic steps starting from these model results, taken as given: the spectrum changes with fluence (impacts per area) at the rate Gs·(VS² + mS²·q²·s2/2 − 2·mS·q²·Sinit), and, when the feedback parameter ε = mS/(16π·aS⁴) is below one, s2 tends to the steady value VS²/(8π·mS·aS²·(1 − ε)).
-/

open Real

namespace SteadyRoughnessSpectrumOfASurface

/-- The rate of change of the spectrum with fluence equals the relaxation coefficient 2·mS·q²·Gs times the difference between VS²/(2·mS·q²) + mS·s2/4 and the spectrum Sinit. -/
theorem spectrum_rate_in_relaxation_form (q VS mS Gs s2 Sinit : ℝ) (hq : 0 < q) (hVS : 0 < VS) (hmS : 0 < mS) (hGs : 0 < Gs)
    (hs2 : 0 < s2) (hSinit : 0 < Sinit) :
    Gs * (VS ^ 2 + mS ^ 2 * q ^ 2 * s2 / 2 - 2 * mS * q ^ 2 * Sinit) = 2 * mS * q ^ 2 * Gs * (VS ^ 2 / (2 * mS * q ^ 2) + mS * s2 / 4 - Sinit) := by
  field_simp
  ring

/-- For ε = mS/(16π·aS⁴) ≠ 1, inserting the expression VS²/(8π·mS·aS²·(1 − ε)) for the steady mean-square slope s2 into VS²/(2·mS·q²) + mS·s2/4 gives VS²/(2·mS·q²) times the factor 1 + q²·aS²·ε/(1 − ε). -/
theorem steady_spectrum_in_terms_of_feedback_parameter (q aS VS mS : ℝ) (hq : 0 < q) (haS : 0 < aS) (hVS : 0 < VS) (hmS : 0 < mS)
    (hne : 1 - mS / (16 * π * aS ^ 4) ≠ 0) :
    VS ^ 2 / (2 * mS * q ^ 2) + mS / 4 * VS ^ 2 / (8 * π * mS * aS ^ 2) / (1 - mS / (16 * π * aS ^ 4)) = VS ^ 2 / (2 * mS * q ^ 2) * (1 + mS / (16 * π * aS ^ 4) / (1 - mS / (16 * π * aS ^ 4)) * q ^ 2 * aS ^ 2) := by
  field_simp
  ring

end SteadyRoughnessSpectrumOfASurface
